import Mathlib

/-!
# Steady space-charge-limited current in a planar diode

A planar, trap-free layer carries a steady electron current from an injecting contact at position 0 to a collecting contact at position Len. Electrons move by drift alone, with constant mobility m, in a material of constant permittivity ep. There is no fixed charge, and the field is zero at the injecting contact.

x is the distance from the injecting contact. J is minus the x-component of the current density, and E0x is minus the x-component of the electric field at x, so both are positive for electrons moving toward the collecting contact. V is the potential of the collecting contact minus that of the injecting contact. tauS is the transit time of an electron across the layer, given by 4·Len²/(3·m·V).
-/

open Real

namespace SteadySpaceChargeLimitedCurrentIn

/-- At every x > 0, the field profile √(2·J·x/(ep·m)) satisfies the steady drift equation: permittivity times mobility times field times field gradient equals the current density J. -/
theorem square_root_field_satisfies_steady_drift_equation (x J m ep E0x : ℝ) (hx : 0 < x) (hJ : 0 < J) (hm : 0 < m) (hep : 0 < ep)
    (eE0x : E0x = √(2 * J * x / (ep * m))) :
    ep * m * E0x * deriv (fun x ↦ √(2 * J * x / (ep * m))) x = J := by
  subst eE0x
  have hder : HasDerivAt (fun x ↦ √(2 * J * x / (ep * m))) _ x :=
    (((hasDerivAt_id' _).const_mul (2 * J)).div_const (ep * m)).sqrt (by positivity)
  rw [hder.deriv]
  field_simp

/-- The derivative of the current density 9·ep·m·V²/(8·Len³) with respect to the voltage V is three times the geometric capacitance per area, ep/Len, divided by the transit time tauS. -/
theorem differential_conductance_per_area_from_transit_time (m ep Len V tauS : ℝ) (hm : 0 < m) (hep : 0 < ep) (hLen : 0 < Len) (hV : 0 < V)
    (etauS : tauS = 4 * Len ^ 2 / (3 * m * V)) :
    deriv (fun V ↦ 9 * ep * m * V ^ 2 / (8 * Len ^ 3)) V = 3 * ep / (Len * tauS) := by
  subst etauS
  have hder : HasDerivAt (fun V ↦ 9 * ep * m * V ^ 2 / (8 * Len ^ 3)) _ V :=
    (((hasDerivAt_id' _).fun_pow 2).const_mul (9 * ep * m)).div_const (8 * Len ^ 3)
  rw [hder.deriv]
  field_simp
  ring

end SteadySpaceChargeLimitedCurrentIn
